import Mathlib

/-!
# Transistor current with series resistance and the threshold error of the Y-function

An n-channel transistor in its linear regime has gain factor g, threshold voltage vt, linear scattering coefficient t0 and surface-roughness coefficient q. A constant series resistance r (total) is split equally between source and drain, and no gate current flows. The applied gate and drain voltages are vg and vd, the overdrive is u = vg − vt − vd/2, and ic is the drain current. At the ends of the channel, the drain voltage is vdi and the overdrive ui.

With the overdrive written as v, the current is k·v/(1 + t·v + q·v²), where k = g·vd and t = t0 + g·r. The Y-function is the current divided by the square root of the transconductance. The threshold read from its tangent at v is too high by q·v³. A threshold shift d at fixed vg and vd lowers the overdrive from v to v − d.
-/

open Real

namespace TransistorCurrentWithSeriesResistanceAnd

/-- The drain current given by the applied voltages, with linear coefficient t0 + g·r, satisfies the channel law written in the internal voltages with coefficient t0. -/
theorem current_with_series_resistance_satisfies_channel_law (q g r t0 vg vt vd u ic vdi ui : ℝ) (hq : 0 < q) (hg : 0 < g) (hr : 0 < r) (ht0 : 0 < t0)
    (hvg : 0 < vg) (hvt : 0 < vt) (hvd : 0 < vd) (hne : 1 + (t0 + g * r) * u + q * u ^ 2 ≠ 0)
    (hne1 : 1 + t0 * ui + q * ui ^ 2 ≠ 0) (eu : u = vg - vt - vd / 2)
    (eic : ic = g * vd * u / (1 + (t0 + g * r) * u + q * u ^ 2)) (evdi : vdi = vd - r * ic)
    (eui : ui = vg - r * ic / 2 - vt - vdi / 2) :
    g * ui * vdi / (1 + t0 * ui + q * ui ^ 2) = ic := by
  subst eui evdi eic eu
  grind

/-- The derivative of the drain current with respect to the overdrive v is k·(1 − q·v²)/(1 + t·v + q·v²)². -/
theorem transconductance_eq (k t v q : ℝ) (hk : 0 < k) (ht : 0 < t) (hv : 0 < v) (hq : 0 < q) :
    deriv (fun v ↦ k * v / (1 + t * v + q * v ^ 2)) v = k * (1 - q * v ^ 2) / (1 + t * v + q * v ^ 2) ^ 2 := by
  have hder : HasDerivAt (fun v ↦ k * v / (1 + t * v + q * v ^ 2)) _ v :=
    ((hasDerivAt_id' _).const_mul k).fun_div ((((hasDerivAt_id' _).const_mul t).const_add 1).fun_add (((hasDerivAt_id' _).fun_pow 2).const_mul q)) (by positivity)
  rw [hder.deriv]
  ring

/-- The negative derivative of the reciprocal drain current with respect to the overdrive v is (1/v² − q)/k, in which the linear coefficient t does not appear. -/
theorem neg_deriv_reciprocal_current_eq (k t v q : ℝ) (hk : 0 < k) (ht : 0 < t) (hv : 0 < v) (hq : 0 < q) :
    -deriv (fun v ↦ 1 / (k * v / (1 + t * v + q * v ^ 2))) v = (1 / v ^ 2 - q) / k := by
  have hder : HasDerivAt (fun v ↦ 1 / (k * v / (1 + t * v + q * v ^ 2))) _ v :=
    (hasDerivAt_const _ 1).fun_div (((hasDerivAt_id' _).const_mul k).fun_div ((((hasDerivAt_id' _).const_mul t).const_add 1).fun_add (((hasDerivAt_id' _).fun_pow 2).const_mul q)) (by positivity)) (by positivity)
  rw [hder.deriv]
  field_simp
  ring

/-- The apparent threshold shift, which is the true shift d plus the reading error q·(v − d)³ after the shift minus the error q·v³ before it, equals d times the factor 1 − q·(v² + v·(v − d) + (v − d)²). -/
theorem apparent_threshold_shift_factorization (v q d : ℝ) (hv : 0 < v) (hq : 0 < q) (hd : 0 < d) :
    d + q * (v - d) ^ 3 - q * v ^ 3 = d * (1 - q * (v ^ 2 + v * (v - d) + (v - d) ^ 2)) := by
  ring

end TransistorCurrentWithSeriesResistanceAnd
